import Mathlib

/-!
# In-plane strain relaxation in the axial Ising model of diamond-structure polytypes

Stacks of diamond-structure (111) bilayers are described by stacking directions sᵢ=±1. The energy per atom pair is J0−ΣJn⟨sᵢsᵢ₊ₙ⟩, n=1,2,3; J1 and J2 denote the first- and second-neighbour couplings at zero strain. The hexagonality hx is the fraction of direction reversals (0 for 3C, 1 for 2H), so ⟨sᵢsᵢ₊₁⟩=1−2·hx.

Each stack takes a uniform in-plane strain ep, measured from stress-free 3C, at zero normal stress. Its strain-dependent energy Estr is assumed to comprise Om·Mb·ep², common to all stacks, and linear terms from J0 and J1, both with slope −Om·Mb·e2. Here Om is the volume per atom pair, Mb the biaxial modulus, e2 the in-plane misfit of 2H against 3C, and al the cubic lattice constant.

With W=Om·Mb·e2² and J3=0, a relaxed stack lies 2(J1+2·J2)·hx−4·J2·p−W·hx² above 3C, where p is the density of adjacent reversals.
-/

open Real

namespace InPlaneStrainRelaxationInThe

/-- The in-plane cell area √3·al²/4 times the bilayer spacing al/√3 equals al³/4, the volume per atom pair. -/
theorem cell_area_times_bilayer_spacing (al : ℝ) (hal : 0 < al) :
    √3 * al ^ 2 / 4 * (al / √3) = al ^ 3 / 4 := by
  field_simp

/-- The quadratic elastic term and the linear terms from J0 and J1 add up to Estr = Om·Mb·(ep² − 2·hx·e2·ep). -/
theorem strain_energy_in_terms_of_hexagonality (Om Mb ep e2 hx Estr : ℝ) (hOm : 0 < Om) (hMb : 0 < Mb)
    (eEstr : Estr = Om * Mb * ep ^ 2 + (-Om) * Mb * e2 * ep - (-Om) * Mb * e2 * ep * (1 - 2 * hx)) :
    Estr = Om * Mb * (ep ^ 2 - 2 * hx * e2 * ep) := by
  subst eEstr
  ring

/-- The derivative of the strain-dependent energy with respect to the in-plane strain ep is 2·Om·Mb·(ep − hx·e2). -/
theorem strain_energy_derivative (Om Mb ep e2 hx : ℝ) (hOm : 0 < Om) (hMb : 0 < Mb) :
    deriv (fun ep ↦ Om * Mb * ep ^ 2 + (-Om) * Mb * e2 * ep - (-Om) * Mb * e2 * ep * (1 - 2 * hx)) ep = 2 * Om * Mb * (ep - hx * e2) := by
  have hder : HasDerivAt (fun ep ↦ Om * Mb * ep ^ 2 + (-Om) * Mb * e2 * ep - (-Om) * Mb * e2 * ep * (1 - 2 * hx)) _ ep :=
    ((((hasDerivAt_id' _).fun_pow 2).const_mul (Om * Mb)).fun_add ((hasDerivAt_id' _).const_mul ((-Om) * Mb * e2))).fun_sub (((hasDerivAt_id' _).const_mul ((-Om) * Mb * e2)).mul_const (1 - 2 * hx))
  rw [hder.deriv]
  ring

/-- At the strain ep = hx·e2, the strain-dependent energy equals −Om·Mb·e2²·hx², that is, −W·hx². -/
theorem strain_energy_at_relaxed_strain (Om Mb e2 hx : ℝ) (hOm : 0 < Om) (hMb : 0 < Mb) :
    Om * Mb * (hx * e2) ^ 2 + (-Om) * Mb * e2 * (hx * e2) - (-Om) * Mb * e2 * (hx * e2) * (1 - 2 * hx) = (-Om) * Mb * e2 ^ 2 * hx ^ 2 := by
  ring

/-- For J2 = J3 = 0, the relaxed energy above 3C, 2·J1·hx − W·hx², equals hx·[(2·J1 − W) + W·(1 − hx)], where 2·J1 − W is the relaxed energy of 2H above 3C. -/
theorem relaxed_energy_with_first_neighbour_coupling_only (J1 W hx : ℝ) (hW : 0 < W) :
    2 * J1 * hx - W * hx ^ 2 = hx * (2 * J1 - W + W * (1 - hx)) := by
  ring

end InPlaneStrainRelaxationInThe
